import Mathlib

/-!
# Excess temperature along a nanotube in sidewall contact

A nanotube lies along a surface held at a uniform temperature. Heat enters the resting part at x = 0, flows along the tube by Fourier's law and leaks into the surface over the contact length L. The state is steady, the temperature is uniform over each cross-section, the far end x = L passes no heat, and none is lost to the surroundings.

The excess temperature is the tube temperature minus the surface temperature, and th0 is its value at x = 0. The length lam is √(K/g), where K is the axial thermal conductivity times the cross-section of the wall and g is the interface conductance per unit contact length, both uniform. The excess temperature at x is th0 · cosh((L − x)/lam) / cosh(L/lam).
-/

open Real

namespace ExcessTemperatureAlongANanotubeIn

/-- At the contact entrance, x = 0, the excess temperature given by the profile equals th0. -/
theorem excess_temperature_at_entrance (lam L th0 : ℝ) (hlam : 0 < lam) (hL : 0 < L) (hth0 : 0 < th0) :
    th0 * cosh ((L - 0) / lam) / cosh (L / lam) = th0 := by
  field_simp
  ring

/-- The derivative of the excess temperature with respect to x is zero at the far end, x = L. -/
theorem excess_temperature_slope_zero_at_far_end (lam L th0 : ℝ) (hlam : 0 < lam) (hL : 0 < L) (hth0 : 0 < th0) :
    deriv (fun x ↦ th0 * cosh ((L - x) / lam) / cosh (L / lam)) L = 0 := by
  have hder : HasDerivAt (fun x ↦ th0 * cosh ((L - x) / lam) / cosh (L / lam)) _ L :=
    ((((hasDerivAt_id' _).const_sub L).div_const lam).cosh.const_mul th0).div_const (cosh (L / lam))
  rw [hder.deriv]
  norm_num

/-- If the slope of the excess temperature at the entrance is not zero, the tangent to the profile there reaches zero at the distance lam / tanh(L/lam) from the entrance. -/
theorem entrance_tangent_reaches_zero_at_distance (lam L th0 : ℝ) (hlam : 0 < lam) (hL : 0 < L) (hth0 : 0 < th0)
    (hne : deriv (fun x ↦ th0 * cosh ((L - x) / lam) / cosh (L / lam)) 0 ≠ 0) :
    (-th0) / deriv (fun x ↦ th0 * cosh ((L - x) / lam) / cosh (L / lam)) 0 = lam / tanh (L / lam) := by
  have hder : HasDerivAt (fun x ↦ th0 * cosh ((L - x) / lam) / cosh (L / lam)) _ 0 :=
    ((((hasDerivAt_id' _).const_sub L).div_const lam).cosh.const_mul th0).div_const (cosh (L / lam))
  rw [hder.deriv]
  simp only [Real.sinh_eq, Real.cosh_eq, Real.tanh_eq_sinh_div_cosh]
  field_simp
  ring

end ExcessTemperatureAlongANanotubeIn
